import Mathlib

/-!
# Algebraic steps for the surface tension of a liquid–vapour interface

A planar interface has density profile ρ(z). A ripple of amplitude a and wavenumber q changes the density by (−aρ′+u)cos(qx), with shape change u orthogonal to ρ′=dρ/dz. The grand potential's second-variation operator is C₀+q²C₂+…, where C₀ is assumed to have a gap Gp. With sv=‖u‖ and Bn=|a|q²‖C₂ρ′‖, the leading u-dependent cost is, up to a positive factor, at least Gp·sv²−2·Bn·sv.

For a square-well fluid (depth ε, range La) in the random phase approximation, sv instead denotes vertical separation. For sv<La, the Triezenberg–Zwanzig surface-tension kernel is M=επ(La²−sv²)²/8, and the laterally integrated attraction is w₀=−επ(La²−sv²).

The hard spheres have volume v and packing fraction y. Their Carnahan–Starling free energy density and pressure, times v/kT, are fhs and phs; muhs is their chemical potential over kT. The terms y·ln(Λ³/v) in fhs and ln(Λ³/v) in muhs are omitted (Λ is the thermal wavelength).
-/

open Real

namespace AlgebraicStepsForTheSurfaceTension

/-- For positive sv, Gp and Bn, the lower bound Gp·sv² − 2·Bn·sv on the cost of a shape change, increased by Bn²/Gp, equals Gp·(sv − Bn/Gp)². -/
theorem shape_change_cost_bound_completed_square (sv Gp Bn : ℝ) (hsv : 0 < sv) (hGp : 0 < Gp) (hBn : 0 < Bn) :
    Gp * sv ^ 2 - 2 * Bn * sv + Bn ^ 2 / Gp = Gp * (sv - Bn / Gp) ^ 2 := by
  field_simp
  ring

/-- The derivative of π(La² − sv²)²/8 with respect to the separation sv is sv/2 times −π(La² − sv²). Within the range of the well, this is dM/dsv = sv·w₀/2 with the depth ε divided out. -/
theorem square_well_kernel_derivative (La sv : ℝ) (hLa : 0 < La) (hsv : 0 < sv) :
    deriv (fun sv ↦ π * (La ^ 2 - sv ^ 2) ^ 2 / 8) sv = sv * ((-π) * (La ^ 2 - sv ^ 2)) / 2 := by
  have hder : HasDerivAt (fun sv ↦ π * (La ^ 2 - sv ^ 2) ^ 2 / 8) _ sv :=
    (((((hasDerivAt_id' _).fun_pow 2).const_sub (La ^ 2)).fun_pow 2).const_mul π).div_const 8
  rw [hder.deriv]
  ring

/-- For a positive packing fraction y ≠ 1, the given Carnahan–Starling expressions for the reduced chemical potential, free energy density and pressure of hard spheres satisfy y·muhs − fhs = phs. -/
theorem carnahan_starling_pressure_from_chemical_potential_and_free_energy (y fhs muhs phs : ℝ) (hy : 0 < y) (hne : (1 - y) ^ 2 ≠ 0) (hne1 : (1 - y) ^ 3 ≠ 0)
    (efhs : fhs = y * (log y - 1) + y ^ 2 * (4 - 3 * y) / (1 - y) ^ 2)
    (emuhs : muhs = log y + (8 * y - 9 * y ^ 2 + 3 * y ^ 3) / (1 - y) ^ 3)
    (ephs : phs = y * (1 + y + y ^ 2 - y ^ 3) / (1 - y) ^ 3) :
    y * muhs - fhs = phs := by
  subst ephs emuhs efhs
  grind

end AlgebraicStepsForTheSurfaceTension
